import Mathlib

/-!
# Sensitivity of an atomic level depth to two fitted ionisation slopes

Aluminium atoms leave a metal surface at normal speed v, and a fraction P of them leaves as Al⁺. In a one-orbital model with a level width that decays exponentially with distance, −ln tan(πP/2) equals a slope divided by v. A is this slope for the clean surface and B the slope for the same surface with an adsorbate, both positive and unequal. The adsorbate lowers the work function by w and changes neither the decay constant of the width nor the level's energy relative to vacuum. The depth δ of the level below the Fermi level of the clean surface is then δ = w·A/(B − A), so A/(B − A) is the depth in units of w.
-/

open Real

namespace SensitivityOfAnAtomicLevelDepth

/-- The derivative of the depth ratio δ/w = A/(B − A) with respect to the clean-surface slope A, divided by the ratio itself, is B/(A(B − A)). The adsorbate slope B is held fixed. -/
theorem relative_depth_sensitivity_to_clean_slope (A B : ℝ) (hA : 0 < A) (hB : 0 < B) (hne : A / (B - A) ≠ 0) (hne1 : B - A ≠ 0)
    (hne2 : A * (B - A) ≠ 0) :
    deriv (fun A ↦ A / (B - A)) A / (A / (B - A)) = B / (A * (B - A)) := by
  have hder : HasDerivAt (fun A ↦ A / (B - A)) _ A :=
    (hasDerivAt_id' _).fun_div ((hasDerivAt_id' _).const_sub B) hne1
  rw [hder.deriv]
  field_simp
  ring

/-- The derivative of the depth ratio δ/w = A/(B − A) with respect to the adsorbate slope B, divided by the ratio itself, is −1/(B − A). The clean-surface slope A is held fixed. -/
theorem relative_depth_sensitivity_to_adsorbate_slope (A B : ℝ) (hA : 0 < A) (hB : 0 < B) (hne : A / (B - A) ≠ 0) (hne1 : B - A ≠ 0) :
    deriv (fun B ↦ A / (B - A)) B / (A / (B - A)) = (-1) / (B - A) := by
  have hder : HasDerivAt (fun B ↦ A / (B - A)) _ B :=
    (hasDerivAt_const _ A).fun_div ((hasDerivAt_id' _).sub_const A) hne1
  rw [hder.deriv]
  field_simp
  ring

end SensitivityOfAnAtomicLevelDepth
